import Mathlib

/-!
# Point-contact detector: dephasing rate, measurement rate and channel sensitivity

A point contact measures a charge qubit at zero temperature, bias V and weak coupling. Non-interacting electrons scatter elastically, without mixing, in channels of degeneracy g. Channel n has mean transmission Tₙ, and ΔTₙ is its difference between the qubit states.

For three channels, w1, w2, w3 are the weights wₙ = Tₙ(1 − Tₙ); x1, x2, x3 are the sensitivities xₙ = ΔTₙ/wₙ; xm is their weighted mean. The rates are taken as given: in units of g·eV/h, the measurement rate is (Σwₙxₙ)²/(8Σwₙ), and the dephasing rate due to transmission changes, excluding scattering-phase changes, is Σwₙxₙ²/8.

A channel's turn-on is modelled by the logistic transmission Tlog = 1/(1 + exp((En − EF)/eps1)), where En is the threshold energy, EF the Fermi energy and eps1 the turn-on width in energy.
-/

open Real

namespace PointContactDetectorDephasingRateMeasurement

/-- For three channels with positive weights, the transmission part of the dephasing rate, Σwₙxₙ²/8, equals the measurement rate plus the mismatch term Σwₙ(xₙ − xm)²/8, all in units of g·eV/h. -/
theorem transmission_dephasing_eq_measurement_rate_add_mismatch (w1 w2 w3 x1 x2 x3 xm : ℝ) (hw1 : 0 < w1) (hw2 : 0 < w2) (hw3 : 0 < w3)
    (exm : xm = (w1 * x1 + w2 * x2 + w3 * x3) / (w1 + w2 + w3)) :
    (w1 * x1 ^ 2 + w2 * x2 ^ 2 + w3 * x3 ^ 2) / 8 = (w1 * x1 + w2 * x2 + w3 * x3) ^ 2 / (8 * (w1 + w2 + w3)) + (w1 * (x1 - xm) ^ 2 + w2 * (x2 - xm) ^ 2 + w3 * (x3 - xm) ^ 2) / 8 := by
  subst exm
  field_simp
  ring

/-- For a positive turn-on width eps1, the derivative of the logistic transmission with respect to the threshold energy En is −Tlog(1 − Tlog)/eps1. -/
theorem logistic_transmission_deriv_wrt_threshold (eps1 En EF Tlog : ℝ) (heps1 : 0 < eps1)
    (eTlog : Tlog = 1 / (1 + exp ((En - EF) / eps1))) :
    deriv (fun En ↦ 1 / (1 + exp ((En - EF) / eps1))) En = (-Tlog) * (1 - Tlog) / eps1 := by
  subst eTlog
  have hder : HasDerivAt (fun En ↦ 1 / (1 + exp ((En - EF) / eps1))) _ En :=
    (hasDerivAt_const _ 1).fun_div ((((hasDerivAt_id' _).sub_const EF).div_const eps1).exp.const_add 1) (by positivity)
  rw [hder.deriv]
  field_simp
  ring

end PointContactDetectorDephasingRateMeasurement
